import Mathlib

/-!
# Internal and external radiative yields of a solar cell

A solar cell at open circuit loses electron-hole pairs for good through escaping light, parasitic absorption of emitted photons and nonradiative recombination. A recombination event emits a photon with probability y, the internal radiative yield. An emitted photon escapes from the cell with probability s, is reabsorbed and creates a new pair with probability r, or is absorbed parasitically without creating a pair with probability 1 - r - s. These probabilities are the same for every emitted photon. A pair restored by reabsorption does not count as lost. The external radiative efficiency is the number of escaped photons per pair lost for good, s * y / (1 - r * y).
-/

open Real

namespace InternalAndExternalRadiativeYieldsOf

/-- Per escaped photon, the losses through escape, parasitic absorption and nonradiative recombination add up to (1 - r * y) / (s * y), the reciprocal of the external radiative efficiency. -/
theorem pairs_lost_per_escaped_photon (y r s : ℝ) (hy : 0 < y) (hr : 0 < r) (hs : 0 < s) :
    1 + (1 - r - s) / s + (1 - y) / (s * y) = (1 - r * y) / (s * y) := by
  field_simp
  ring

/-- The internal radiative yield minus the external radiative efficiency equals y / (1 - r * y) times the sum of the parasitic absorption probability and r * (1 - y). -/
theorem internal_yield_sub_external_efficiency (y r s : ℝ) (hy : 0 < y) (hr : 0 < r) (hs : 0 < s) (hne : 1 - r * y ≠ 0) :
    y - s * y / (1 - r * y) = y * (1 - r - s + r * (1 - y)) / (1 - r * y) := by
  grind

end InternalAndExternalRadiativeYieldsOf
